import Mathlib

/-!
# Planar plasma sheath: space charge and the current slope at the floating potential

A steady, planar, collisionless sheath separates a plasma from an absorbing surface. The ions are cold, singly charged and of mass M; the electrons follow a Boltzmann distribution. The symbol th is the electron temperature in volts, y = −φ/th is the scaled potential drop from the sheath edge (where φ = 0), and mu is the ions' entry speed divided by the Bohm speed √(e·th/M), with e the elementary charge. Relative to their common edge density, the ion density is 1/√(1 + 2y/mu²) and the electron density is exp(−y). By Poisson's equation, their difference is the second derivative of y with respect to distance in Debye lengths.

For a collector at voltage v relative to the floating potential, still below the sheath-edge potential, the net current density divided by the ion current density is 1 − exp(v/th), counting arriving positive charge as positive.
-/

open Real

namespace PlanarPlasmaSheathSpaceChargeAnd

/-- For y > 0 and mu > 0, the derivative with respect to y of mu²(√(1 + 2y/mu²) − 1) + exp(−y) − 1, the expression in the first integral of Poisson's equation, equals the scaled ion density minus the scaled electron density. -/
theorem sheath_first_integral_deriv_eq_space_charge (y mu : ℝ) (hy : 0 < y) (hmu : 0 < mu) :
    deriv (fun y ↦ mu ^ 2 * (√(1 + 2 * y / mu ^ 2) - 1) + exp (-y) - 1) y = 1 / √(1 + 2 * y / mu ^ 2) - exp (-y) := by
  have hder : HasDerivAt (fun y ↦ mu ^ 2 * (√(1 + 2 * y / mu ^ 2) - 1) + exp (-y) - 1) _ y :=
    ((((((((hasDerivAt_id' _).const_mul 2).div_const (mu ^ 2)).const_add 1).sqrt (by positivity)).sub_const 1).const_mul (mu ^ 2)).fun_add (hasDerivAt_id' _).fun_neg.exp).sub_const 1
  rw [hder.deriv]
  field_simp
  ring

/-- For a positive electron temperature th, the normalized net current density 1 − exp(v/th) has slope −1/th with respect to the voltage v at the floating potential, v = 0. -/
theorem normalized_current_slope_at_floating_potential (th : ℝ) (hth : 0 < th) :
    deriv (fun v ↦ 1 - exp (v / th)) 0 = (-1) / th := by
  have hder : HasDerivAt (fun v ↦ 1 - exp (v / th)) _ 0 :=
    ((hasDerivAt_id' _).div_const th).exp.const_sub 1
  rw [hder.deriv]
  simp
  ring

end PlanarPlasmaSheathSpaceChargeAnd
